import Mathlib

/-!
# Gold mass fraction in a solder joint under a gold-plated lead

A Sn-Pb solder joint wets a gold plating of uniform thickness. The solder starts free of gold, all the gold on the wetted area dissolves, and no material leaves the joint.

In the theorems, d is the gold thickness. G is the gold mass per unit thickness, that is, the density of gold times the wetted plated area, so G·d is the gold mass. S is the solder mass before any gold enters, that is, the solder density times its volume. By conservation of mass, the joint's average gold mass fraction is G·d/(G·d + S). The symbol u is a chosen embrittlement limit on this mass fraction, physically between 0 and 1. The theorems take G, S, d and u to be positive.
-/

open Real

namespace GoldMassFractionInASolder

/-- At the gold thickness u·S/((1 − u)·G), the average gold mass fraction equals the limit u, provided that (1 − u)·G and the total mass of the joint are nonzero. -/
theorem gold_fraction_equals_limit_at_threshold_thickness (G S u : ℝ) (hG : 0 < G) (hS : 0 < S) (hu : 0 < u)
    (hne : G * (u * S / ((1 - u) * G)) + S ≠ 0) (hne1 : (1 - u) * G ≠ 0) :
    G * (u * S / ((1 - u) * G)) / (G * (u * S / ((1 - u) * G)) + S) = u := by
  grind

/-- At the gold thickness u·S/G, where the gold mass is u times the solder mass, the average gold mass fraction is u/(1 + u). -/
theorem gold_fraction_when_gold_mass_is_limit_times_solder_mass (G S u : ℝ) (hG : 0 < G) (hS : 0 < S) (hu : 0 < u) :
    G * (u * S / G) / (G * (u * S / G) + S) = u / (1 + u) := by
  field_simp
  ring

/-- At fixed G and S, the derivative of the average gold mass fraction with respect to the gold thickness d is G·S/(G·d + S)². -/
theorem derivative_of_gold_fraction_with_respect_to_thickness (G S d : ℝ) (hG : 0 < G) (hS : 0 < S) (hd : 0 < d) :
    deriv (fun d ↦ G * d / (G * d + S)) d = G * S / (G * d + S) ^ 2 := by
  have hder : HasDerivAt (fun d ↦ G * d / (G * d + S)) _ d :=
    ((hasDerivAt_id' _).const_mul G).fun_div (((hasDerivAt_id' _).const_mul G).add_const S) (by positivity)
  rw [hder.deriv]
  ring

end GoldMassFractionInASolder
